import Mathlib

/-!
# Decay of a discrete level into a Lorentzian continuum

An initially occupied level decays into a continuum covering all real energies (ħ = 1). The coupling has the Lorentzian spectral density J(x) = (gs²·k/(2π))/(x² + k²/4), where x is the detuning from the level, k the full width at half maximum and gs the coupling strength; g2 stands for gs².

For gs > k/4, the survival amplitude at time t is a(t) = exp(−kt/4)[cos(Wt) + (k/(4W))·sin(Wt)], with angular frequency W = √(gs² − k²/16). For gs < k/4, put w = √(k²/16 − gs²). The amplitude then combines exp(−Ga·t/2) and exp(−Gb·t/2), where Ga and Gb are the slow and fast probability decay rates. The final energy distribution is (gs²·k/(2π))/[(gs² − x²)² + k²x²/4]. The theorems take these expressions as given and verify algebra and calculus steps.
-/

open Real

namespace DecayOfADiscreteLevelInto

/-- At detuning k/2, the Lorentzian spectral density equals half its value at zero detuning. -/
theorem lorentzian_half_maximum_at_half_width (k gs : ℝ) (hk : 0 < k) (hgs : 0 < gs) (hne : 2 * π * (0 ^ 2 + k ^ 2 / 4) ≠ 0) :
    gs ^ 2 * k / (2 * π * ((k / 2) ^ 2 + k ^ 2 / 4)) = gs ^ 2 * k / (2 * π * (0 ^ 2 + k ^ 2 / 4)) / 2 := by
  ring

/-- The expression for the survival amplitude in the oscillatory regime equals 1 at t = 0. -/
theorem survival_amplitude_initially_one (k W : ℝ) (hk : 0 < k) (hW : 0 < W) :
    exp ((-k) * 0 / 4) * (cos (W * 0) + k / (4 * W) * sin (W * 0)) = 1 := by
  norm_num

/-- In the oscillatory regime, for t > 0, the time derivative of the survival amplitude is −(g2/W)·exp(−kt/4)·sin(Wt), where g2 = W² + k²/16. -/
theorem survival_amplitude_time_derivative (t k W g2 : ℝ) (ht : 0 < t) (hk : 0 < k) (hW : 0 < W) (eg2 : g2 = W ^ 2 + k ^ 2 / 16) :
    deriv (fun t ↦ exp ((-k) * t / 4) * (cos (W * t) + k / (4 * W) * sin (W * t))) t = (-g2) / W * exp ((-k) * t / 4) * sin (W * t) := by
  subst eg2
  have hder : HasDerivAt (fun t ↦ exp ((-k) * t / 4) * (cos (W * t) + k / (4 * W) * sin (W * t))) _ t :=
    (((hasDerivAt_id' _).const_mul (-k)).div_const 4).exp.fun_mul (((hasDerivAt_id' _).const_mul W).cos.fun_add (((hasDerivAt_id' _).const_mul W).sin.const_mul (k / (4 * W))))
  rw [hder.deriv]
  field_simp
  ring

/-- The decay rates Ga = k/2 − 2w and Gb = k/2 + 2w have the product 4(k²/16 − w²). -/
theorem product_of_slow_and_fast_decay_rates (k w Ga Gb : ℝ) (hk : 0 < k) (hw : 0 < w) (eGa : Ga = k / 2 - 2 * w)
    (eGb : Gb = k / 2 + 2 * w) :
    Ga * Gb = 4 * (k ^ 2 / 16 - w ^ 2) := by
  subst eGb eGa
  ring

/-- The golden-rule rate, 2π times the Lorentzian spectral density at zero detuning, equals 4gs²/k. -/
theorem golden_rule_rate_of_lorentzian (k gs : ℝ) (hk : 0 < k) (hgs : 0 < gs) (hne : 2 * π * (0 ^ 2 + k ^ 2 / 4) ≠ 0) :
    2 * π * (gs ^ 2 * k / (2 * π * (0 ^ 2 + k ^ 2 / 4))) = 4 * gs ^ 2 / k := by
  field_simp
  ring

/-- The denominator of the final energy distribution, (gs² − x²)² + k²x²/4, equals x⁴ − 2(gs² − k²/8)x² + gs⁴. -/
theorem final_distribution_denominator_expansion (k gs x : ℝ) (hk : 0 < k) (hgs : 0 < gs) :
    (gs ^ 2 - x ^ 2) ^ 2 + k ^ 2 * x ^ 2 / 4 = x ^ 4 - 2 * (gs ^ 2 - k ^ 2 / 8) * x ^ 2 + gs ^ 4 := by
  ring

end DecayOfADiscreteLevelInto
